import Mathlib

/-!
# Coefficients of the product-formula error bounds for a Heisenberg chain

An open Heisenberg chain has Ns spins 1/2 (Ns even and at least 4; in the theorems, any positive real). Its Hamiltonian is ħ(A + B), where A and B are ω times the sums of σⱼ·σⱼ₊₁/4 over odd and even bonds, and ħω is the exchange energy.

The following facts are premises. For n steps over time t, the operator-norm error is at most t²‖[A,B]‖/(2n) for the simple product formula, and at most (t³/n²)(‖[B,[B,A]]‖/12 + ‖[A,[A,B]]‖/24) for the symmetric formula with A in the outer half steps. In units of ω² or ω³, [A,B] consists of Ns/2 − 1 terms of norm √3/2, [A,[A,B]] of Ns/2 − 1 terms of norm √3, and [B,[B,A]] of Ns/2 − 2 terms of norm √3 plus two end terms of norm √3/4. Adding these norms bounds each commutator. The theorems do the resulting arithmetic.
-/

open Real

namespace CoefficientsOfTheProductFormulaError

/-- The norms of the terms of [B,[B,A]], namely Ns/2 − 2 of size √3 and two of size √3/4, add up to √3(Ns − 3)/2 in units of ω³. -/
theorem double_commutator_term_norms_sum (Ns : ℝ) (hNs : 0 < Ns) :
    (Ns / 2 - 2) * √3 + 2 * √3 / 4 = √3 * (Ns - 3) / 2 := by
  ring

/-- Half the sum of the Ns/2 − 1 term norms √3/2 of [A,B] equals √3(Ns − 2)/8, the coefficient of (ωt)²/n in the error bound of the simple formula. -/
theorem simple_formula_bound_coefficient (Ns : ℝ) (hNs : 0 < Ns) :
    (Ns / 2 - 1) * (√3 / 2) / 2 = √3 * (Ns - 2) / 8 := by
  ring

/-- The summed term norms of [B,[B,A]] divided by 12, plus those of [A,[A,B]] divided by 24, equal √3(3Ns − 8)/48. This is the coefficient of (ωt)³/n² in the error bound of the symmetric formula. -/
theorem symmetric_formula_bound_coefficient (Ns : ℝ) (hNs : 0 < Ns) :
    ((Ns / 2 - 2) * √3 + 2 * √3 / 4) / 12 + (Ns / 2 - 1) * √3 / 24 = √3 * (3 * Ns - 8) / 48 := by
  ring

end CoefficientsOfTheProductFormulaError
